import Mathlib

/-!
# Drift coefficient and change of squared size for voids that capture and emit vacancies

A void of size n contains n vacancies. It captures single vacancies at rate b and emits them at rate a, both in events per unit time. The rates are positive and independent of size and time, and sizes change by these two processes alone. The concentration f of voids then obeys the size equation

∂f/∂t = b f(n−1) + a f(n+1) − (a + b) f(n).

The size n is treated as a positive real number. The variable k is the log slope, the change of ln f per added vacancy, of a profile f = exp(kn). For this profile the right side of the size equation equals f times b exp(−k) + a exp(k) − a − b. Expanding this factor in powers of k corresponds to expanding the size equation in derivatives of f with respect to n (the Kramers-Moyal expansion).
-/

open Real

namespace DriftCoefficientAndChangeOfSquared

/-- The derivative of b exp(−k) + a exp(k) − a − b with respect to k at k = 0 is −(b − a). This first-order coefficient, which multiplies ∂f/∂n in the expanded size equation, is thus minus the net capture rate. -/
theorem first_order_coefficient_eq_neg_net_capture_rate (a b : ℝ) (ha : 0 < a) (hb : 0 < b) :
    deriv (fun k ↦ b * exp (-k) + a * exp k - a - b) 0 = -(b - a) := by
  have hder : HasDerivAt (fun k ↦ b * exp (-k) + a * exp k - a - b) _ 0 :=
    ((((hasDerivAt_id' _).fun_neg.exp.const_mul b).fun_add ((hasDerivAt_id' _).exp.const_mul a)).sub_const a).sub_const b
  rw [hder.deriv]
  simp
  ring

/-- For a void of size n, the change of n² in a capture, weighted by the rate b, plus its change in an emission, weighted by the rate a, equals 2(b − a)n + a + b. -/
theorem rate_weighted_change_of_squared_size (a b n : ℝ) (ha : 0 < a) (hb : 0 < b) (hn : 0 < n) :
    b * ((n + 1) ^ 2 - n ^ 2) + a * ((n - 1) ^ 2 - n ^ 2) = 2 * (b - a) * n + a + b := by
  ring

end DriftCoefficientAndChangeOfSquared
